import Mathlib

/-!
# Hydrogen shared between lattice sites and traps in steel

Hydrogen in steel occupies lattice sites and trap sites at carbide interfaces. The premises are local equilibrium between the two kinds of site, at most one atom per site, no interaction between dissolved atoms, and no entropy difference between an occupied trap and an occupied lattice site.

A trap's binding energy is the energy by which it binds hydrogen more strongly than a lattice site does. Eb is the mean binding energy of the traps, or their common value if all are alike. Kt = exp(Eb/(kT)) is the trap constant at this energy, with k the Boltzmann constant and T the temperature. r is the density of trap sites divided by that of lattice sites. For a trap of binding energy E, x = (E − Eb)/(kT).
-/

open Real

namespace HydrogenSharedBetweenLatticeSitesAnd

/-- When the occupied fraction of the lattice sites is 1/Kt and much smaller than 1, the occupancies of two traps with binding energies equally far above and below Eb add up to 1. -/
theorem occupancies_of_opposite_traps_add_to_one (x : ℝ) :
    exp x / (1 + exp x) + exp (-x) / (1 + exp (-x)) = 1 := by
  simp only [Real.exp_add, Real.exp_sub, Real.exp_neg]
  field_simp
  ring

/-- If all traps have the binding energy Eb, the ratio of trapped to lattice hydrogen is 1 when the occupied fraction of the lattice sites is (Kt r − 1)/(Kt − 1). -/
theorem trapped_to_lattice_ratio_eq_one_at_crossover (r Kt : ℝ) (hr : 0 < r) (hKt : 0 < Kt) (hne : 1 + (Kt - 1) * (Kt * r - 1) / (Kt - 1) ≠ 0)
    (hne1 : Kt - 1 ≠ 0) :
    r * Kt / (1 + (Kt - 1) * (Kt * r - 1) / (Kt - 1)) = 1 := by
  field_simp
  ring

end HydrogenSharedBetweenLatticeSitesAnd
